import Mathlib

/-!
# Field exponents at a silicon scallop cusp in an oxide liner

A scalloped silicon via wall has symmetric cusps pointing into an oxide liner. The silicon is a conductor at zero potential, and the potential in the charge-free oxide obeys the two-dimensional Laplace equation. An is the angle, in radians, between each flank at the cusp and the via axis (physically 0 < An < π/2). The silicon fills the angle π − 2·An and the oxide the angle π + 2·An.

At small distance ρ from the sharp apex, the field in a dielectric wedge of opening ω varies as ρ^(π/ω − 1). The oxide angle gives the correct law ρ^(−s), with s = 1 − π/(π + 2·An). Mistakenly using the silicon angle gives ρ^σ, with σ = π/(π − 2·An) − 1. Conformal maps of the cusp contain the exponent a = 2·An/π. The theorems are algebraic identities for these exponents.
-/

open Real

namespace FieldExponentsAtASiliconScallop

/-- For An > 0 and a nonzero silicon angle π − 2·An, the exponent σ = π/(π − 2·An) − 1, obtained by mistakenly taking the silicon angle as the wedge opening, equals 2·An/(π − 2·An). -/
theorem wrong_exponent_from_silicon_angle (An : ℝ) (hAn : 0 < An) (hne : π - 2 * An ≠ 0) :
    π / (π - 2 * An) - 1 = 2 * An / (π - 2 * An) := by
  field_simp
  ring

/-- For An > 0, the exponent s = 1 − π/(π + 2·An), obtained from the oxide angle, equals 2·An/(π + 2·An). -/
theorem correct_exponent_from_oxide_angle (An : ℝ) (hAn : 0 < An) :
    1 - π / (π + 2 * An) = 2 * An / (π + 2 * An) := by
  field_simp
  ring

/-- For An > 0 and the conformal-map exponent a = 2·An/π, the ratio a/(1 + a) equals 2·An/(π + 2·An), which is the exponent s. -/
theorem correct_exponent_from_conformal_map_exponent (An : ℝ) (hAn : 0 < An) :
    2 * An / π / (1 + 2 * An / π) = 2 * An / (π + 2 * An) := by
  field_simp

/-- For An > 0 and nonzero denominators, the sum of s = 2·An/(π + 2·An) and σ = 2·An/(π − 2·An) equals 4π·An/(π² − 4·An²). -/
theorem sum_of_correct_and_wrong_exponents (An : ℝ) (hAn : 0 < An) (hne : π - 2 * An ≠ 0) (hne1 : π ^ 2 - 4 * An ^ 2 ≠ 0) :
    2 * An / (π + 2 * An) + 2 * An / (π - 2 * An) = 4 * π * An / (π ^ 2 - 4 * An ^ 2) := by
  grind

end FieldExponentsAtASiliconScallop
